import Mathlib

/-!
# Node currents and bit errors of a symmetric SRAM cell

A symmetric SRAM cell stores a bit as the sign of the voltage difference between two nodes, each driven by an inverter whose input is the other node. Voltages are measured from the balanced point, where both inverters have equal input and output voltages. The node voltages are s + x and s − x, so s is half their sum and x half their difference. Each node has output conductance gg, and an inverter with input voltage V sends the current −GG·V + kk·V³ into its output node. Noise currents are left out.

For bit errors, the cell is described as a two-state process that leaves each state at the constant rate kf. It starts in the correct state at time zero, and pw is the probability of the wrong state at time t.
-/

open Real

namespace NodeCurrentsAndBitErrorsOf

/-- Half the difference of the net currents into the two nodes equals (GG − gg)·x − kk·(x³ + 3s²x). -/
theorem half_difference_of_node_currents (s x gg GG kk : ℝ) (hs : 0 < s) (hx : 0 < x) (hgg : 0 < gg) (hGG : 0 < GG) (hkk : 0 < kk) :
    ((-gg) * (s + x) - GG * (s - x) + kk * (s - x) ^ 3 - ((-gg) * (s - x) - GG * (s + x) + kk * (s + x) ^ 3)) / 2 = (GG - gg) * x - kk * (x ^ 3 + 3 * s ^ 2 * x) := by
  ring

/-- Half the sum of the net currents into the two nodes equals −(GG + gg)·s + kk·(s³ + 3sx²). -/
theorem half_sum_of_node_currents (s x gg GG kk : ℝ) (hs : 0 < s) (hx : 0 < x) (hgg : 0 < gg) (hGG : 0 < GG) (hkk : 0 < kk) :
    ((-gg) * (s + x) - GG * (s - x) + kk * (s - x) ^ 3 + ((-gg) * (s - x) - GG * (s + x) + kk * (s + x) ^ 3)) / 2 = (-(GG + gg)) * s + kk * (s ^ 3 + 3 * s * x ^ 2) := by
  ring

/-- The wrong-state probability pw = (1 − exp(−2·kf·t))/2 has the time derivative kf·(1 − pw) − kf·pw, the rate of flips into the wrong state minus the rate of flips out of it. -/
theorem wrong_bit_probability_satisfies_rate_equation (t kf pw : ℝ) (ht : 0 < t) (hkf : 0 < kf) (epw : pw = (1 - exp ((-2) * kf * t)) / 2) :
    deriv (fun t ↦ (1 - exp ((-2) * kf * t)) / 2) t = kf * (1 - pw) - kf * pw := by
  subst epw
  have hder : HasDerivAt (fun t ↦ (1 - exp ((-2) * kf * t)) / 2) _ t :=
    (((hasDerivAt_id' _).const_mul ((-2) * kf)).exp.const_sub 1).div_const 2
  rw [hder.deriv]
  ring

end NodeCurrentsAndBitErrorsOf
